import Mathlib

/-!
# Line shape parameter and moments of the NMR powder line of a rhombic ³¹P shift tensor

Isolated, isotropically oriented ³¹P spins in a strong field, broadened only by the first-order chemical shift, give a static NMR powder line. n1 < n2 < n3 are the shift tensor's principal frequencies; v is the observed frequency. Between n2 and n3 the line shape contains the elliptic integral K(m), with m = (n2−n1)(n3−v)/((n3−n2)(v−n1)).

The principal values' deviations from their mean sum to zero. The central moments are taken as M₂ = (2/15)·(sum of squared deviations) and M₃ = (8/35)·(product of deviations). With signed anisotropy d (the deviation largest in magnitude) and asymmetry et, the deviations are d, −d(1+et)/2 and −d(1−et)/2.

Shifting the middle principal value by ep at fixed edges changes its deviation by 2ep/3 and the others by −ep/3. In the two theorems containing ep, n1 and n2 instead denote the initial deviations of the lowest and middle values.
-/

open Real

namespace LineShapeParameterAndMomentsOf

/-- The parameter m of the elliptic integral equals 1 − (v−n2)(n3−n1)/((v−n1)(n3−n2)), provided the denominator is nonzero. -/
theorem elliptic_parameter_eq_one_sub_ratio (n1 n2 n3 v : ℝ) (hne : (v - n1) * (n3 - n2) ≠ 0) (hne1 : (n3 - n2) * (v - n1) ≠ 0) :
    1 - (v - n2) * (n3 - n1) / ((v - n1) * (n3 - n2)) = (n2 - n1) * (n3 - v) / ((n3 - n2) * (v - n1)) := by
  grind

/-- For anisotropy d and positive asymmetry et, the second moment, 2/15 times the sum of the squared deviations, equals d²(1 + et²/3)/5. -/
theorem second_moment_from_anisotropy_and_asymmetry (d et : ℝ) (het : 0 < et) :
    2 * (d ^ 2 + (d * (1 + et) / 2) ^ 2 + (d * (1 - et) / 2) ^ 2) / 15 = d ^ 2 * (1 + et ^ 2 / 3) / 5 := by
  ring

/-- For anisotropy d and positive asymmetry et, the third moment, 8/35 times the product of the deviations, equals (2/35)·d³(1 − et²). -/
theorem third_moment_from_anisotropy_and_asymmetry (d et : ℝ) (het : 0 < et) :
    8 * d * (d * (1 + et) / 2) * (d * (1 - et) / 2) / 35 = 2 * d ^ 3 * (1 - et ^ 2) / 35 := by
  ring

/-- For initial deviations n1, n2 and −n1−n2, shifting the middle principal value by ep at fixed edges changes the second moment by (4/15)·n2·ep + (4/45)·ep². -/
theorem second_moment_change_under_middle_value_shift (n1 n2 ep : ℝ) :
    2 * ((n1 - ep / 3) ^ 2 + (n2 + 2 * ep / 3) ^ 2 + ((-n1) - n2 - ep / 3) ^ 2 - n1 ^ 2 - n2 ^ 2 - (n1 + n2) ^ 2) / 15 = 4 * n2 * ep / 15 + 4 * ep ^ 2 / 45 := by
  ring

/-- The derivative of the change in the second moment with respect to the shift ep vanishes at ep = −3·n2/2, where n2 is the initial deviation of the middle principal value from the mean. -/
theorem second_moment_change_stationary_shift (n2 : ℝ) :
    deriv (fun ep ↦ 4 * n2 * ep / 15 + 4 * ep ^ 2 / 45) ((-3) * n2 / 2) = 0 := by
  have hder : HasDerivAt (fun ep ↦ 4 * n2 * ep / 15 + 4 * ep ^ 2 / 45) _ ((-3) * n2 / 2) :=
    (((hasDerivAt_id' _).const_mul (4 * n2)).div_const 15).fun_add ((((hasDerivAt_id' _).fun_pow 2).const_mul 4).div_const 45)
  rw [hder.deriv]
  ring

/-- Shifting the middle principal value n2 by −3/2 times its deviation from the mean (n1+n2+n3)/3 puts it midway between the edges n1 and n3. -/
theorem stationary_shift_puts_middle_value_midway (n1 n2 n3 : ℝ) :
    n2 - 3 * (n2 - (n1 + n2 + n3) / 3) / 2 = (n1 + n3) / 2 := by
  ring

end LineShapeParameterAndMomentsOf
